import Mathlib

/-!
# Electron–hole recombination by drift and diffusion in a Coulomb field

Electrons and holes recombine in an isotropic crystal without applied field. Carriers are dilute and nondegenerate, with constant mobilities, so each pair feels only its own Coulomb attraction. The hop length is far below the Onsager radius, and the drift–diffusion law is taken to hold down to the capture radius.

Q is the elementary charge, M the sum of electron and hole mobilities, ep the absolute permittivity and kT the thermal energy. Around a hole, r is the electron–hole separation, a the capture radius, n the electron density far away and prof the steady electron density at r. D is the relative diffusion coefficient, M·kT/Q by the Einstein relation, and rc is the Onsager radius, Q²/(4π·ep·kT).
-/

open Real

namespace ElectronHoleRecombinationByDriftAnd

/-- For the electron density profile n(1 − exp(rc/r − rc/a))/(1 − exp(−rc/a)), the inward drift–diffusion flux through a sphere of radius r is 4πD·rc·n/(1 − exp(−rc/a)), whatever the value of r. -/
theorem inward_flux_of_steady_density_profile (r n D rc a prof : ℝ) (hr : 0 < r) (hn : 0 < n) (hD : 0 < D) (hrc : 0 < rc) (ha : 0 < a)
    (hne : 1 - exp ((-rc) / a) ≠ 0)
    (eprof : prof = n * (1 - exp (rc / r - rc / a)) / (1 - exp ((-rc) / a))) :
    4 * π * r ^ 2 * D * (deriv (fun r ↦ n * (1 - exp (rc / r - rc / a)) / (1 - exp ((-rc) / a))) r + rc * prof / r ^ 2) = 4 * π * D * rc * n / (1 - exp ((-rc) / a)) := by
  subst eprof
  have hder : HasDerivAt (fun r ↦ n * (1 - exp (rc / r - rc / a)) / (1 - exp ((-rc) / a))) _ r :=
    (((((hasDerivAt_const _ rc).fun_div (hasDerivAt_id' _) (by positivity)).sub_const (rc / a)).exp.const_sub 1).const_mul n).div_const (1 - exp ((-rc) / a))
  rw [hder.deriv]
  field_simp
  ring

/-- The same electron density profile is zero at the capture radius, r = a. -/
theorem density_profile_vanishes_at_capture_radius (n rc a : ℝ) (hn : 0 < n) (hrc : 0 < rc) (ha : 0 < a) (hne : 1 - exp ((-rc) / a) ≠ 0) :
    n * (1 - exp (rc / a - rc / a)) / (1 - exp ((-rc) / a)) = 0 := by
  norm_num

/-- With the Einstein relation for the diffusion coefficient, 4π times this coefficient times the Onsager radius equals the pure-drift recombination coefficient Q·M/ep. -/
theorem four_pi_diffusion_onsager_eq_drift_coefficient (Q M ep kT : ℝ) (hQ : 0 < Q) (hM : 0 < M) (hep : 0 < ep) (hkT : 0 < kT) :
    4 * π * (M * kT / Q) * (Q ^ 2 / (4 * π * ep * kT)) = Q * M / ep := by
  field_simp

end ElectronHoleRecombinationByDriftAnd
